import Mathlib

/-!
# Charged defect in a periodic supercell: extrapolation in 1/L and finite-range screening

A Gaussian charge q of width sg (standard deviation) sits in a periodic cubic cell of side L with a neutralising background. The host has dielectric constant er and permittivity ε = ε₀·er. Neglecting overlap with periodic images, the electrostatic energy per cell is taken as Ex − Ax/L + Bx/L³. Here Ex is the isolated defect's energy, Ax = αq²/(8πε) with α the simple cubic Madelung constant, and Bx = q²·sg²/(2ε). L1 and L2 are the sides of two cells.

For screening of finite range lx, the inverse dielectric function at wavenumber k is taken as 1 − (1 − 1/er)·exp(−k²·lx²). The energy then splits into two unscreened Gaussian contributions: squared width sg² with weight 1, and squared width sg² + lx² with weight −(1 − 1/er). The L⁻³ coefficient is q²/(2ε₀) times the weighted sum of these squared widths.
-/

open Real

namespace ChargedDefectInAPeriodicSupercell

/-- For an energy per cell Ex − Ax/L + Bx/L³, the straight line in 1/L through the energies of two cells of different sides L1 and L2 has the intercept Ex − Bx·(L1 + L2)/(L1²·L2²). -/
theorem intercept_of_two_cell_extrapolation_in_inverse_length (L1 L2 Ax Bx Ex : ℝ) (hL1 : 0 < L1) (hL2 : 0 < L2) (hAx : 0 < Ax) (hBx : 0 < Bx)
    (hEx : 0 < Ex) (hne : L2 - L1 ≠ 0) :
    (L2 * (Ex - Ax / L2 + Bx / L2 ^ 3) - L1 * (Ex - Ax / L1 + Bx / L1 ^ 3)) / (L2 - L1) = Ex - Bx * (L1 + L2) / (L1 ^ 2 * L2 ^ 2) := by
  field_simp
  ring

/-- The squared widths sg² and sg² + lx², taken with weights 1 and −(1 − 1/er), sum to (sg² − (er − 1)·lx²)/er. -/
theorem weighted_squared_widths_for_finite_range_screening (sg lx er : ℝ) (hsg : 0 < sg) (hlx : 0 < lx) (her : 0 < er) :
    sg ^ 2 - (1 - 1 / er) * (sg ^ 2 + lx ^ 2) = (sg ^ 2 - (er - 1) * lx ^ 2) / er := by
  field_simp
  ring

end ChargedDefectInAPeriodicSupercell
